import Mathlib

/-!
# Double well from the pseudo-Jahn–Teller coupling of two states

Two electronic states of opposite parity are coupled linearly by a polar distortion q of a symmetric configuration. Coupling to other states is not treated separately. The lower energy surface is E(q) = ½·Ks·q² − √(Ds² + Fs²·q²). Here Ks is the force constant without mixing, equal for both states, Fs is the coupling matrix element per unit displacement, and Ds is half the energy separation of the states at q = 0. The number a = Fs²/(Ks·Ds) − 1 is positive, which makes the symmetric configuration unstable. Bs is the energy at q = 0 minus the energy at the minima of E, and ls = Ks·Ds/Fs² is a dimensionless ratio. Expanded to fourth order, E(q) is −Ds + ½·(Ks − Fs²/Ds)·q² + Fs⁴·q⁴/(8·Ds³), and qt is the positive displacement at the minimum of this quartic well.
-/

open Real

namespace DoubleWellFromThePseudoJahn

/-- The barrier Bs at the symmetric configuration equals Fs²·(1 − ls)²/(2·Ks). -/
theorem barrier_eq_coupling_and_ratio (Ks Fs a Ds Bs ls : ℝ) (hKs : 0 < Ks) (hFs : 0 < Fs) (ha : 0 < a)
    (eDs : Ds = Fs ^ 2 / (Ks * (1 + a)))
    (eBs : Bs = Fs ^ 2 / (2 * Ks) + Ks * Ds ^ 2 / (2 * Fs ^ 2) - Ds)
    (els : ls = Ks * Ds / Fs ^ 2) :
    Bs = Fs ^ 2 * (1 - ls) ^ 2 / (2 * Ks) := by
  subst els eBs eDs
  field_simp
  ring

/-- At the displacement qt, the derivative of the quartic energy term with respect to q equals (Fs²/Ds − Ks)·qt. This is the negative of the slope of the quadratic term there. -/
theorem quartic_slope_balances_quadratic_slope (Ks Fs a Ds qt : ℝ) (hKs : 0 < Ks) (hFs : 0 < Fs) (ha : 0 < a)
    (eDs : Ds = Fs ^ 2 / (Ks * (1 + a)))
    (eqt : qt = √(2 * Ds ^ 3 * (Fs ^ 2 / Ds - Ks) / Fs ^ 4)) :
    deriv (fun q ↦ Fs ^ 4 * q ^ 4 / (8 * (Fs ^ 2 / (Ks * (1 + a))) ^ 3)) qt = (Fs ^ 2 / Ds - Ks) * qt := by
  subst eqt eDs
  have hder : HasDerivAt (fun q ↦ Fs ^ 4 * q ^ 4 / (8 * (Fs ^ 2 / (Ks * (1 + a))) ^ 3)) _ (√(2 * (Fs ^ 2 / (Ks * (1 + a))) ^ 3 * (Fs ^ 2 / (Fs ^ 2 / (Ks * (1 + a))) - Ks) / Fs ^ 4)) :=
    (((hasDerivAt_id' _).fun_pow 4).const_mul (Fs ^ 4)).div_const (8 * (Fs ^ 2 / (Ks * (1 + a))) ^ 3)
  rw [hder.deriv]
  grind

end DoubleWellFromThePseudoJahn
